import Mathlib

/-!
# Oxidant transport through an oxide and a reactive layer on silicon

An oxidant diffuses through grown oxide into a reactive layer on silicon, where it is consumed by a first-order reaction. Both concentration profiles are steady, the silicon is impermeable to the oxidant, and no reaction occurs in the oxide.

In the reactive layer, z runs from the oxide side (z = 0) to the silicon (z = w), so w is the layer width. Dr is the diffusivity in the layer, kr the first-order rate constant, and Cs the oxidant concentration just inside the layer at z = 0.

For the oxide, X is its thickness without the reactive layer, Do its diffusivity, and Cst the oxidant concentration held at its outer surface. Csur is the concentration where oxide and layer meet, and kk is the interface rate constant of the layer: the flux entering the layer divided by Csur.
-/

open Real

namespace OxidantTransportThroughAnOxideAnd

/-- The concentration profile Cs·cosh((w − z)/λ)/cosh(w/λ), with λ = √(Dr/kr), has zero slope in z at the silicon, z = w. -/
theorem concentration_slope_zero_at_silicon (kr Dr w Cs : ℝ) (hkr : 0 < kr) (hDr : 0 < Dr) (hw : 0 < w) (hCs : 0 < Cs) :
    deriv (fun z ↦ Cs * cosh ((w - z) / √(Dr / kr)) / cosh (w / √(Dr / kr))) w = 0 := by
  have hder : HasDerivAt (fun z ↦ Cs * cosh ((w - z) / √(Dr / kr)) / cosh (w / √(Dr / kr))) _ w :=
    ((((hasDerivAt_id' _).const_sub w).div_const (√(Dr / kr))).cosh.const_mul Cs).div_const (cosh (w / √(Dr / kr)))
  rw [hder.deriv]
  norm_num

/-- At the oxide side of the reactive layer, z = 0, the same cosh profile takes the value Cs. -/
theorem concentration_at_layer_entrance (kr Dr w Cs : ℝ) (hkr : 0 < kr) (hDr : 0 < Dr) (hw : 0 < w) (hCs : 0 < Cs) :
    Cs * cosh ((w - 0) / √(Dr / kr)) / cosh (w / √(Dr / kr)) = Cs := by
  field_simp
  ring

/-- If the concentration where oxide and layer meet is Csur = Cst/(1 + kk·X/Do), the diffusive flux through the oxide equals the flux kk·Csur into the reactive layer. -/
theorem oxide_flux_eq_flux_into_layer (X Do Cst kk Csur : ℝ) (hX : 0 < X) (hDo : 0 < Do) (hCst : 0 < Cst) (hkk : 0 < kk)
    (eCsur : Csur = Cst / (1 + kk * X / Do)) :
    Do * (Cst - Csur) / X = kk * Csur := by
  subst eCsur
  field_simp
  ring

/-- With the same Csur, the flux into the reactive layer equals the outer concentration Cst divided by the sum of the transport resistances, X/Do for the oxide and 1/kk for the layer. -/
theorem flux_eq_concentration_div_sum_of_resistances (X Do Cst kk Csur : ℝ) (hX : 0 < X) (hDo : 0 < Do) (hCst : 0 < Cst) (hkk : 0 < kk)
    (eCsur : Csur = Cst / (1 + kk * X / Do)) :
    kk * Csur = Cst / (X / Do + 1 / kk) := by
  subst eCsur
  field_simp
  ring

end OxidantTransportThroughAnOxideAnd
